import Mathlib

/-!
# Heat loss and Lewis number in thin flame sheets

A thin sheet burns lean fuel, as a planar flame losing heat to a tube wall or as a stationary sphere without loss. Scaled temperature is 0 in fresh gas and 1 at the adiabatic temperature T_ad; scaled fuel is 1 in fresh gas. Lengths are in units of thermal diffusivity over adiabatic planar speed.

u is the planar speed over its adiabatic value, l the Lewis number (thermal over fuel diffusivity), and g = R·T_ad²/(E·(T_ad − T_u)), with activation energy E and fresh-gas temperature T_u. The scaled loss term is hh·g/2 times temperature; the planar sheet temperature is 1/√(1 + 2·hh·g/u²).

Planar fresh gas lies at x < 0, the sheet at 0. The trial fuel profile 1 − e^(u·x) mirrors only the leading-order temperature (g → 0) and fits the fuel balance only for l = 1.

Around the sphere of radius q, at distance x from its centre, temperature is q/(l·x) and fuel 1 − q/x.
-/

open Real

namespace HeatLossAndLewisNumberIn

/-- At g = 0, the derivative of the planar sheet temperature with respect to g is −hh/u², with hh and u held fixed. -/
theorem deriv_planar_sheet_temperature_at_zero_g (u hh : ℝ) (hu : 0 < u) (hhh : 0 < hh) (hne : √(1 + 2 * hh * 0 / u ^ 2) ≠ 0) :
    deriv (fun g ↦ 1 / √(1 + 2 * hh * g / u ^ 2)) 0 = (-hh) / u ^ 2 := by
  have hder : HasDerivAt (fun g ↦ 1 / √(1 + 2 * hh * g / u ^ 2)) _ 0 :=
    (hasDerivAt_const _ 1).fun_div (((((hasDerivAt_id' _).const_mul (2 * hh)).div_const (u ^ 2)).const_add 1).sqrt (by positivity)) (by positivity)
  rw [hder.deriv]
  simp
  ring

/-- For the trial fuel profile 1 − e^(u·x), the scaled diffusive fuel flux into the planar sheet is u/l. -/
theorem diffusive_fuel_flux_of_trial_planar_profile (u l : ℝ) (hu : 0 < u) (hl : 0 < l) :
    (-deriv (fun x ↦ 1 - exp (u * x)) 0) / l = u / l := by
  have hder : HasDerivAt (fun x ↦ 1 - exp (u * x)) _ 0 :=
    ((hasDerivAt_id' _).const_mul u).exp.const_sub 1
  rw [hder.deriv]
  norm_num

/-- At the surface of the spherical sheet, the scaled outward heat flux of the profile q/(l·x) equals the scaled inward diffusive fuel flux of the profile 1 − q/x. -/
theorem spherical_sheet_heat_flux_eq_fuel_flux (l q : ℝ) (hl : 0 < l) (hq : 0 < q) :
    -deriv (fun x ↦ q / (l * x)) q = deriv (fun x ↦ 1 - q / x) q / l := by
  have hder1 : HasDerivAt (fun x ↦ q / (l * x)) _ q :=
    (hasDerivAt_const _ q).fun_div ((hasDerivAt_id' _).const_mul l) (by positivity)
  have hder2 : HasDerivAt (fun x ↦ 1 - q / x) _ q :=
    ((hasDerivAt_const _ q).fun_div (hasDerivAt_id' _) (by positivity)).const_sub 1
  rw [hder1.deriv, hder2.deriv]
  field_simp

end HeatLossAndLewisNumberIn
